import Mathlib

/-!
# Barrier difference of Ni contacts on Ga-polar and N-polar AlGaN: effect of interface states and gap permittivity

Two Ni Schottky contacts on the Ga-polar and N-polar faces of relaxed n-type Al₀.₃Ga₀.₇N differ only in their polarisation charge per area, −Ps and +Ps respectively. A charge-free gap of thickness ds and absolute permittivity es separates metal and semiconductor. Interface states, in equilibrium with the metal, have constant density Ds per area and energy; qs is the elementary charge. All five quantities are positive, and depletion charge is neglected.

In this model Gauss's law gives the zero-bias barrier difference, Ga-polar minus N-polar, in energy units, as ff = 2·qs·Ps·ds/(es + qs²·ds·Ds). The theorems take this formula as a premise. The gap capacitance per area, es/ds, acts in parallel with that of the interface states, qs²·Ds, and ss = es/(es + qs²·ds·Ds) is the gap's share of the total. Both ff and ss refer to the baseline, before any parameter is changed.
-/

open Real

namespace BarrierDifferenceOfNiContactsOn

/-- Halving the interface-state density Ds, with the other parameters fixed, multiplies the barrier difference by 2/(1 + ss), where ss is the gap's baseline share of the total capacitance. -/
theorem barrier_difference_ratio_of_halved_interface_state_density (qs Ps ds es Ds ff ss : ℝ) (hqs : 0 < qs) (hPs : 0 < Ps) (hds : 0 < ds) (hes : 0 < es)
    (hDs : 0 < Ds) (eff : ff = 2 * qs * Ps * ds / (es + qs ^ 2 * ds * Ds))
    (ess : ss = es / (es + qs ^ 2 * ds * Ds)) :
    2 * qs * Ps * ds / (es + qs ^ 2 * ds * (Ds / 2)) / ff = 2 / (1 + ss) := by
  subst ess eff
  field_simp
  ring

/-- Tripling the gap permittivity es, with the other parameters fixed, multiplies the barrier difference by 1/(1 + 2·ss), where ss is the gap's baseline share of the total capacitance. -/
theorem barrier_difference_ratio_of_tripled_gap_permittivity (qs Ps ds es Ds ff ss : ℝ) (hqs : 0 < qs) (hPs : 0 < Ps) (hds : 0 < ds) (hes : 0 < es)
    (hDs : 0 < Ds) (eff : ff = 2 * qs * Ps * ds / (es + qs ^ 2 * ds * Ds))
    (ess : ss = es / (es + qs ^ 2 * ds * Ds)) :
    2 * qs * Ps * ds / (3 * es + qs ^ 2 * ds * Ds) / ff = 1 / (1 + 2 * ss) := by
  subst ess eff
  field_simp
  ring

end BarrierDifferenceOfNiContactsOn
